import Mathlib

/-!
# Power counting and the upper critical dimension near a Yang–Lee edge

An Ising magnet near its Yang–Lee edge is modelled in dimension dd with propagator 1/(k²+m²) and one interaction of order nn and coupling modulus gg. An irreducible loop graph with Vn vertices and En external legs has I=(nn·Vn−En)/2 internal lines, L=I−Vn+1 loops and superficial degree of divergence D=dd·L−2I.

The mean magnetisation is iψ, and eta=ψc−ψ, where ψc is the edge value. Γ₀ is the inverse two-point function at zero wave number, xs the correlation length ξ, and Qs the nonlinear response Q=(∂Γ₀/∂ψ)²/Γ₀³. The slope of ln Q against ln ξ is z; at tree level it equals the upper critical dimension 2nn/(nn−2).

For the imaginary cubic coupling in three dimensions, these one-loop results are taken as given: Γ₀=m²+gg²/(16πm) with m²=gg·eta, and Q=gg²ξ⁶(1−cc·gg²ξ³) with cc=3/(64π). To first order, ℓ=ln(Q/ξ⁶)+cc·w, with w=Q/ξ³, then estimates ln gg². The theorems allow any positive cc.
-/

open Real

namespace PowerCountingAndTheUpperCritical

/-- Eliminating the numbers of loops and internal lines from D = dd·L − 2I gives D = dd − En(dd − 2)/2 + Vn[nn(dd − 2)/2 − dd]. -/
theorem degree_of_divergence_in_legs_and_vertices (dd En Vn nn : ℝ) (hdd : 0 < dd) (hEn : 0 < En) (hVn : 0 < Vn) (hnn : 0 < nn) :
    dd * ((nn * Vn - En) / 2 - Vn + 1) - 2 * (nn * Vn - En) / 2 = dd - En * (dd - 2) / 2 + Vn * (nn * (dd - 2) / 2 - dd) := by
  ring

/-- For nn ≠ 2, the coefficient of Vn in the degree of divergence equals (nn − 2)(dd − d_c)/2, where d_c = 2nn/(nn − 2). -/
theorem vertex_coefficient_in_terms_of_critical_dimension (dd nn : ℝ) (hdd : 0 < dd) (hnn : 0 < nn) (hne : nn - 2 ≠ 0) :
    nn * (dd - 2) / 2 - dd = (nn - 2) * (dd - 2 * nn / (nn - 2)) / 2 := by
  field_simp
  ring

/-- In the dimension 2nn/(nn − 2), with nn ≠ 2, the degree of divergence is 2(nn − En)/(nn − 2), whatever the number of vertices. -/
theorem degree_of_divergence_at_critical_dimension (En Vn nn : ℝ) (hEn : 0 < En) (hVn : 0 < Vn) (hnn : 0 < nn) (hne : nn - 2 ≠ 0) :
    2 * nn / (nn - 2) - En * (2 * nn / (nn - 2) - 2) / 2 + Vn * (nn * (2 * nn / (nn - 2) - 2) / 2 - 2 * nn / (nn - 2)) = 2 * (nn - En) / (nn - 2) := by
  field_simp
  ring

/-- For a quartic interaction in four dimensions, the degree of divergence is 4 − En. -/
theorem degree_of_divergence_quartic_in_four_dimensions (En Vn : ℝ) (hEn : 0 < En) (hVn : 0 < Vn) :
    4 - En * (4 - 2) / 2 + Vn * (4 * (4 - 2) / 2 - 4) = 4 - En := by
  ring

/-- For a cubic interaction in six dimensions, the degree of divergence is 6 − 2En. -/
theorem degree_of_divergence_cubic_in_six_dimensions (En Vn : ℝ) (hEn : 0 < En) (hVn : 0 < Vn) :
    6 - En * (6 - 2) / 2 + Vn * (3 * (6 - 2) / 2 - 6) = 6 - 2 * En := by
  ring

/-- For a cubic interaction in three dimensions, the degree of divergence is [3(2 − Vn) − En]/2. -/
theorem degree_of_divergence_cubic_in_three_dimensions (En Vn : ℝ) (hEn : 0 < En) (hVn : 0 < Vn) :
    3 - En * (3 - 2) / 2 + Vn * (3 * (3 - 2) / 2 - 3) = (3 * (2 - Vn) - En) / 2 := by
  ring

/-- The interaction order 2z/(z − 2) inferred from a positive slope z ≠ 2 has the derivative −4/(z − 2)² with respect to z. -/
theorem derivative_of_inferred_order_with_respect_to_slope (z : ℝ) (hz : 0 < z) (hne : z - 2 ≠ 0) (hne1 : (z - 2) ^ 2 ≠ 0) :
    deriv (fun z ↦ 2 * z / (z - 2)) z = (-4) / (z - 2) ^ 2 := by
  have hder : HasDerivAt (fun z ↦ 2 * z / (z - 2)) _ z :=
    ((hasDerivAt_id' _).const_mul 2).fun_div ((hasDerivAt_id' _).sub_const 2) hne
  rw [hder.deriv]
  ring

/-- For the one-loop expression Γ₀ = m² + gg²/(16πm) with m = √(gg·eta), the derivative ∂Γ₀/∂ψ = −∂Γ₀/∂eta equals −gg[1 − gg²/(32πm³)]. -/
theorem magnetisation_derivative_of_one_loop_inverse_two_point_function (gg eta : ℝ) (hgg : 0 < gg) (heta : 0 < eta) :
    -deriv (fun eta ↦ gg * eta + gg ^ 2 / (16 * π * √(gg * eta))) eta = (-gg) * (1 - gg ^ 2 / (32 * π * (√(gg * eta)) ^ 3)) := by
  have hder : HasDerivAt (fun eta ↦ gg * eta + gg ^ 2 / (16 * π * √(gg * eta))) _ eta :=
    ((hasDerivAt_id' _).const_mul gg).fun_add ((hasDerivAt_const _ (gg ^ 2)).fun_div ((((hasDerivAt_id' _).const_mul gg).sqrt (by positivity)).const_mul (16 * π)) (by positivity))
  rw [hder.deriv]
  field_simp
  ring

/-- At fixed correlation length, the estimate ℓ of ln gg² satisfies Q·∂ℓ/∂Q = 1 + cc·w, where w = Q/ξ³. -/
theorem sensitivity_of_log_coupling_estimate_to_response (Qs xs cc : ℝ) (hQs : 0 < Qs) (hxs : 0 < xs) (hcc : 0 < cc) :
    Qs * deriv (fun Qs ↦ log (Qs / xs ^ 6) + cc * Qs / xs ^ 3) Qs = 1 + cc * Qs / xs ^ 3 := by
  have hder : HasDerivAt (fun Qs ↦ log (Qs / xs ^ 6) + cc * Qs / xs ^ 3) _ Qs :=
    (((hasDerivAt_id' _).div_const (xs ^ 6)).log (by positivity)).fun_add (((hasDerivAt_id' _).const_mul cc).div_const (xs ^ 3))
  rw [hder.deriv]
  field_simp

/-- At fixed nonlinear response, the estimate ℓ of ln gg² satisfies ξ·∂ℓ/∂ξ = −(6 + 3cc·w), where w = Q/ξ³. -/
theorem sensitivity_of_log_coupling_estimate_to_correlation_length (Qs xs cc : ℝ) (hQs : 0 < Qs) (hxs : 0 < xs) (hcc : 0 < cc) :
    xs * deriv (fun xs ↦ log (Qs / xs ^ 6) + cc * Qs / xs ^ 3) xs = -(6 + 3 * cc * Qs / xs ^ 3) := by
  have hder : HasDerivAt (fun xs ↦ log (Qs / xs ^ 6) + cc * Qs / xs ^ 3) _ xs :=
    (((hasDerivAt_const _ Qs).fun_div ((hasDerivAt_id' _).fun_pow 6) (by positivity)).log (by positivity)).fun_add ((hasDerivAt_const _ (cc * Qs)).fun_div ((hasDerivAt_id' _).fun_pow 3) (by positivity))
  rw [hder.deriv]
  field_simp
  ring

end PowerCountingAndTheUpperCritical
